import Mathlib

/-!
# Dirac electrons with screened exchange: steps toward the group velocity

Dirac electrons in an empty lattice fill a Fermi sphere and feel, to first order, exchange through the screened interaction exp(−λr)/r. Hartree atomic units are used; cs is the speed of light c and ls the screening wave number λ > 0.

Without exchange, an electron of wave number K (ks) has speed K/√(1 + K²/c²); ep stands for 1/c².

Exchange shifts the level at wave vector K = (kx, ky, kz) by minus the integral of wF d³q/(2π)³ over the occupied wave vectors q = (qx, qy, qz). Here s2 = |K − q|², and w (wKq) = 4π/(s2 + λ²) is the Fourier transform of the interaction. F is the spinor overlap factor, taken as 1 − s2/(4c²) through order 1/c², for wave numbers small compared with c. The theorems take ks and all components of K and q positive.
-/

open Real

namespace DiracElectronsWithScreenedExchangeSteps

/-- The derivative of the free-electron speed K/√(1 + K²/c²) with respect to 1/c², taken at 1/c² = 0, is −K³/2. -/
theorem free_dirac_speed_first_order_coefficient (ks : ℝ) (hks : 0 < ks) (hne : √(1 + 0 * ks ^ 2) ≠ 0) :
    deriv (fun ep ↦ ks / √(1 + ep * ks ^ 2)) 0 = (-ks ^ 3) / 2 := by
  have hder : HasDerivAt (fun ep ↦ ks / √(1 + ep * ks ^ 2)) _ 0 :=
    (hasDerivAt_const _ ks).fun_div ((((hasDerivAt_id' _).mul_const (ks ^ 2)).const_add 1).sqrt (by positivity)) (by positivity)
  rw [hder.deriv]
  simp
  ring

/-- The screened interaction w times the truncated overlap factor 1 − |K − q|²/(4c²) equals w rescaled by 1 + λ²/(4c²), minus the constant π/c². -/
theorem screened_interaction_times_overlap_eq_rescaled_minus_constant (kx ky kz qx qy qz cs ls s2 wKq : ℝ) (hkx : 0 < kx) (hky : 0 < ky) (hkz : 0 < kz)
    (hqx : 0 < qx) (hqy : 0 < qy) (hqz : 0 < qz) (hcs : 0 < cs) (hls : 0 < ls)
    (hne : s2 + ls ^ 2 ≠ 0) (es2 : s2 = (kx - qx) ^ 2 + (ky - qy) ^ 2 + (kz - qz) ^ 2)
    (ewKq : wKq = 4 * π / (s2 + ls ^ 2)) :
    wKq * (1 - s2 / (4 * cs ^ 2)) = (1 + ls ^ 2 / (4 * cs ^ 2)) * wKq - π / cs ^ 2 := by
  subst ewKq es2
  field_simp
  ring

/-- The derivative of the screened interaction 4π/(|K − q|² + λ²) with respect to kx is minus its derivative with respect to qx. -/
theorem screened_interaction_deriv_kx_eq_neg_deriv_qx (kx ky kz qx qy qz ls : ℝ) (hkx : 0 < kx) (hky : 0 < ky) (hkz : 0 < kz) (hqx : 0 < qx)
    (hqy : 0 < qy) (hqz : 0 < qz) (hls : 0 < ls)
    (hne : (kx - qx) ^ 2 + (ky - qy) ^ 2 + (kz - qz) ^ 2 + ls ^ 2 ≠ 0) :
    deriv (fun kx ↦ 4 * π / ((kx - qx) ^ 2 + (ky - qy) ^ 2 + (kz - qz) ^ 2 + ls ^ 2)) kx = -deriv (fun qx ↦ 4 * π / ((kx - qx) ^ 2 + (ky - qy) ^ 2 + (kz - qz) ^ 2 + ls ^ 2)) qx := by
  have hder1 : HasDerivAt (fun kx ↦ 4 * π / ((kx - qx) ^ 2 + (ky - qy) ^ 2 + (kz - qz) ^ 2 + ls ^ 2)) _ kx :=
    (hasDerivAt_const _ (4 * π)).fun_div ((((((hasDerivAt_id' _).sub_const qx).fun_pow 2).add_const ((ky - qy) ^ 2)).add_const ((kz - qz) ^ 2)).add_const (ls ^ 2)) hne
  have hder2 : HasDerivAt (fun qx ↦ 4 * π / ((kx - qx) ^ 2 + (ky - qy) ^ 2 + (kz - qz) ^ 2 + ls ^ 2)) _ qx :=
    (hasDerivAt_const _ (4 * π)).fun_div ((((((hasDerivAt_id' _).const_sub kx).fun_pow 2).add_const ((ky - qy) ^ 2)).add_const ((kz - qz) ^ 2)).add_const (ls ^ 2)) hne
  rw [hder1.deriv, hder2.deriv]
  ring

end DiracElectronsWithScreenedExchangeSteps
